import Mathlib

/-!
# Relaxation and noise in film growth from three roughness spectra

A film grows on a rough substrate. At a fixed lateral frequency, the height amplitude relaxes linearly at the rate b per unit deposited thickness, while white deposition noise of strength G, independent of the substrate, roughens the surface. P is the roughness spectrum of the substrate, and F1 is that of the top surface at film thickness t.

To infer relaxation and noise, films of thickness t and 2t are grown under the same conditions on substrates with equal spectra. At one frequency, u0 is the spectrum of the substrate, u1 that of the top surface at thickness t and u2 that at 2t. The growth law gives the ratio r = (u1 − u2)/(u0 − u1) = exp(−2bt), the relaxation exponent 2bt = −log r, and the stationary spectrum G/(2b) = (u0·u2 − u1²)/(u0 + u2 − 2·u1), which further growth leaves unchanged.
-/

open Real

namespace RelaxationAndNoiseInFilmGrowth

/-- The top spectrum given by the growth law changes with film thickness at the rate −2b times its current value plus the noise strength G. -/
theorem deriv_top_spectrum_wrt_thickness (b t P G F1 : ℝ) (hb : 0 < b) (ht : 0 < t) (hP : 0 < P) (hG : 0 < G)
    (eF1 : F1 = P * exp ((-2) * b * t) + G * (1 - exp ((-2) * b * t)) / (2 * b)) :
    deriv (fun t ↦ P * exp ((-2) * b * t) + G * (1 - exp ((-2) * b * t)) / (2 * b)) t = (-2) * b * F1 + G := by
  subst eF1
  have hder : HasDerivAt (fun t ↦ P * exp ((-2) * b * t) + G * (1 - exp ((-2) * b * t)) / (2 * b)) _ t :=
    (((hasDerivAt_id' _).const_mul ((-2) * b)).exp.const_mul P).fun_add (((((hasDerivAt_id' _).const_mul ((-2) * b)).exp.const_sub 1).const_mul G).div_const (2 * b))
  rw [hder.deriv]
  field_simp
  ring

/-- The derivative of the inferred relaxation exponent with respect to the spectrum u1 of the thinner film is −1/(u0 − u1) − 1/(u1 − u2). -/
theorem deriv_relaxation_exponent_wrt_u1 (u0 u1 u2 : ℝ) (hu0 : 0 < u0) (hu1 : 0 < u1) (hu2 : 0 < u2) (hne : u0 - u1 ≠ 0)
    (hne1 : u1 - u2 ≠ 0) :
    deriv (fun u1 ↦ -log ((u1 - u2) / (u0 - u1))) u1 = (-1) / (u0 - u1) - 1 / (u1 - u2) := by
  have hder : HasDerivAt (fun u1 ↦ -log ((u1 - u2) / (u0 - u1))) _ u1 :=
    ((((hasDerivAt_id' _).sub_const u2).fun_div ((hasDerivAt_id' _).const_sub u0) hne).log (by positivity)).fun_neg
  rw [hder.deriv]
  field_simp
  ring

/-- The derivative of the inferred stationary spectrum with respect to the substrate spectrum u0 is r²/(1 − r)². -/
theorem deriv_stationary_spectrum_wrt_u0 (u0 u1 u2 r : ℝ) (hu0 : 0 < u0) (hu1 : 0 < u1) (hu2 : 0 < u2) (hne : u0 - u1 ≠ 0)
    (hne1 : u0 + u2 - 2 * u1 ≠ 0) (hne2 : (1 - r) ^ 2 ≠ 0) (er : r = (u1 - u2) / (u0 - u1)) :
    deriv (fun u0 ↦ (u0 * u2 - u1 ^ 2) / (u0 + u2 - 2 * u1)) u0 = r ^ 2 / (1 - r) ^ 2 := by
  subst er
  have hder : HasDerivAt (fun u0 ↦ (u0 * u2 - u1 ^ 2) / (u0 + u2 - 2 * u1)) _ u0 :=
    (((hasDerivAt_id' _).mul_const u2).sub_const (u1 ^ 2)).fun_div (((hasDerivAt_id' _).add_const u2).sub_const (2 * u1)) hne1
  rw [hder.deriv]
  grind

/-- The derivative of the inferred stationary spectrum with respect to the spectrum u2 of the thicker film is 1/(1 − r)². -/
theorem deriv_stationary_spectrum_wrt_u2 (u0 u1 u2 r : ℝ) (hu0 : 0 < u0) (hu1 : 0 < u1) (hu2 : 0 < u2) (hne : u0 - u1 ≠ 0)
    (hne1 : u0 + u2 - 2 * u1 ≠ 0) (hne2 : (1 - r) ^ 2 ≠ 0) (er : r = (u1 - u2) / (u0 - u1)) :
    deriv (fun u2 ↦ (u0 * u2 - u1 ^ 2) / (u0 + u2 - 2 * u1)) u2 = 1 / (1 - r) ^ 2 := by
  subst er
  have hder : HasDerivAt (fun u2 ↦ (u0 * u2 - u1 ^ 2) / (u0 + u2 - 2 * u1)) _ u2 :=
    (((hasDerivAt_id' _).const_mul u0).sub_const (u1 ^ 2)).fun_div (((hasDerivAt_id' _).const_add u0).sub_const (2 * u1)) hne1
  rw [hder.deriv]
  grind

end RelaxationAndNoiseInFilmGrowth
